import Mathlib

/-!
# Film voltage in depletion: uniform donors and two donor sheets

An n-type film of thickness t under a gate oxide is partly emptied of electrons. Its donors are all ionized, no field enters from behind, and the edge of the emptied part is sharp. The continuous film has uniform donor density N. The two-sheet model puts half of the donors at depth t/6 and half at 5t/6 below the oxide, and the shallow sheet empties first.

f is the emptied fraction of the film's mobile charge, the same in both models. Voltages are those across the film alone, without the oxide, in units of qNt²/(2ε), where q is the elementary charge and ε the film permittivity. In this unit the continuous film has the voltage f². The two sheets have f/3 for f ≤ 1/2 and (5f − 2)/3 for f ≥ 1/2.
-/

open Real

namespace FilmVoltageInDepletionUniformDonors

/-- For f ≥ 1/2, the contributions of the emptied shallow sheet at t/6 and the partly emptied deep sheet at 5t/6 add up to the film voltage (5f − 2)/3. -/
theorem two_sheet_voltage_while_deep_sheet_empties (f : ℝ) (hf : 0 < f) :
    2 * (1 / 2 * (1 / 6) + (f - 1 / 2) * (5 / 6)) = (5 * f - 2) / 3 := by
  ring

/-- For f ≤ 1/2, the voltage across the continuous film minus that across the two-sheet film is f(f − 1/3). -/
theorem voltage_difference_while_shallow_sheet_empties (f : ℝ) (hf : 0 < f) :
    f ^ 2 - f / 3 = f * (f - 1 / 3) := by
  ring

/-- For f ≥ 1/2, the voltage across the continuous film minus that across the two-sheet film is (f − 1)(f − 2/3). -/
theorem voltage_difference_while_deep_sheet_empties (f : ℝ) (hf : 0 < f) :
    f ^ 2 - (5 * f - 2) / 3 = (f - 1) * (f - 2 / 3) := by
  ring

end FilmVoltageInDepletionUniformDonors
